import Mathlib

/-!
# Current imbalance of two parallel bond wires with a shared heat path

Two parallel metal bond wires are in steady state at a common voltage. Wire i has resistance R₀ᵢ(1 + a·uᵢ), where a > 0 and uᵢ is its mean temperature rise above a fixed reference. The wires differ only in R₀ᵢ, with small relative difference d = (R₀₁ − R₀₂)/R₀. Symbols without an index are averages over the two wires. The heat of each wire crosses its own thermal resistance Rₒ, then a resistance Rₛ that carries the heat of both.

To first order in d, the relative current difference is (I₁ − I₂)/I = −S·d. Ssep is the value of S for thermally separate wires (m = 0). Further, x = a·u, m = Rₛ/(Rₒ + Rₛ) and z = a·(Rₒ + Rₛ)·P, where P is the average power per wire, so that x = (1 + m)·z.
-/

open Real

namespace CurrentImbalanceOfTwoParallelBond

/-- For thermally separate wires, the factor Ssep equals one half plus 1/(2(1 + 2x)). -/
theorem separate_wire_factor_eq_half_add (x Ssep : ℝ) (hx : 0 < x) (eSsep : Ssep = (1 + x) / (1 + 2 * x)) :
    Ssep = 1 / 2 + 1 / (2 * (1 + 2 * x)) := by
  subst eSsep
  field_simp
  ring

/-- For wires with a shared heat path, the factor S = (1 + x)/(1 + 2x/(1 + m)) equals the single fraction (1 + m)(1 + x)/(1 + m + 2x). -/
theorem coupled_wire_factor_eq_single_fraction (x m S : ℝ) (hx : 0 < x) (hm : 0 < m) (eS : S = (1 + x) / (1 + 2 * x / (1 + m))) :
    S = (1 + m) * (1 + x) / (1 + m + 2 * x) := by
  subst eS
  field_simp

/-- The derivative of the factor S with respect to the shared fraction m, taken at m = 0 with x held fixed, is 2x(1 + x)/(1 + 2x)². -/
theorem deriv_factor_wrt_shared_fraction_at_zero (x : ℝ) (hx : 0 < x) (hne : 1 + 2 * x / (1 + 0) ≠ 0) :
    deriv (fun m ↦ (1 + x) / (1 + 2 * x / (1 + m))) 0 = 2 * x * (1 + x) / (1 + 2 * x) ^ 2 := by
  have hder : HasDerivAt (fun m ↦ (1 + x) / (1 + 2 * x / (1 + m))) _ 0 :=
    (hasDerivAt_const _ (1 + x)).fun_div (((hasDerivAt_const _ (2 * x)).fun_div ((hasDerivAt_id' _).const_add 1) (by positivity)).const_add 1) (by positivity)
  rw [hder.deriv]
  ring

/-- At the same x, the factor for coupled wires minus the factor for separate wires is 2x(1 + x)m/((1 + 2x)(1 + m + 2x)). -/
theorem coupled_sub_separate_factor_at_equal_temperature_rise (x m S Ssep : ℝ) (hx : 0 < x) (hm : 0 < m) (eS : S = (1 + x) / (1 + 2 * x / (1 + m)))
    (eSsep : Ssep = (1 + x) / (1 + 2 * x)) :
    S - Ssep = 2 * x * (1 + x) * m / ((1 + 2 * x) * (1 + m + 2 * x)) := by
  subst eSsep eS
  field_simp
  ring

/-- At the same z, the factor for coupled wires minus the factor for separate wires is mz/(1 + 2z). -/
theorem coupled_sub_separate_factor_at_equal_z (m z : ℝ) (hm : 0 < m) (hz : 0 < z) :
    (1 + (1 + m) * z) / (1 + 2 * ((1 + m) * z) / (1 + m)) - (1 + z) / (1 + 2 * z) = m * z / (1 + 2 * z) := by
  field_simp
  ring

end CurrentImbalanceOfTwoParallelBond
